import Mathlib

/-!
# Strain-driven roughening of a SiGe film during deposition

A coherent Si₁₋ₓGeₓ film on deep silicon with the same isotropic elasticity (Young modulus Ym, Poisson ratio nu) develops small-slope ripples by surface diffusion during steady deposition at thickness rate rr. The flat film has equal biaxial compressive stress of magnitude s0 and strain magnitude ep = ff·xc, with xc the Ge fraction and ff the misfit per unit fraction; q is the added compressive stress across the ripples at the surface. W = (1 − nu²)·s0²/Ym is the elastic drive, gam the surface energy per area, and Mob = (adatom diffusivity)·(adatom density)·(atomic volume)²/(k_B·Tt), with temperature Tt. A ripple of wavenumber k grows at rate Mob·(2·W·k³ − gam·k⁴), called speak at k = 3·W/(2·gam), and speakx when W is written through xc. LL is ln(final/initial amplitude), hx the thickness deposited meanwhile, Eb the diffusion activation energy divided by k_B.
-/

open Real

namespace StrainDrivenRougheningOfASige

/-- When the stress across the ripples changes by q and the stress along them by nu·q, the derivative of the surface elastic energy density with respect to q at q = 0 is (1 − nu²)·s0/Ym. -/
theorem deriv_elastic_energy_density_at_flat_film (s0 Ym nu : ℝ) (hs0 : 0 < s0) (hYm : 0 < Ym) (hnu : 0 < nu) :
    deriv (fun q ↦ ((s0 + q) ^ 2 + (s0 + nu * q) ^ 2 - 2 * nu * (s0 + q) * (s0 + nu * q)) / (2 * Ym)) 0 = (1 - nu ^ 2) * s0 / Ym := by
  have hder : HasDerivAt (fun q ↦ ((s0 + q) ^ 2 + (s0 + nu * q) ^ 2 - 2 * nu * (s0 + q) * (s0 + nu * q)) / (2 * Ym)) _ 0 :=
    (((((hasDerivAt_id' _).const_add s0).fun_pow 2).fun_add ((((hasDerivAt_id' _).const_mul nu).const_add s0).fun_pow 2)).fun_sub ((((hasDerivAt_id' _).const_add s0).const_mul (2 * nu)).fun_mul (((hasDerivAt_id' _).const_mul nu).const_add s0))).div_const (2 * Ym)
  rw [hder.deriv]
  ring

/-- With the biaxial stress s0 = Ym·ep/(1 − nu), the elastic drive (1 − nu²)·s0²/Ym equals (1 + nu)/(1 − nu)·Ym·ep². -/
theorem elastic_drive_in_terms_of_strain (Ym ep nu : ℝ) (hYm : 0 < Ym) (hep : 0 < ep) (hnu : 0 < nu) (hne : 1 - nu ≠ 0) :
    (1 - nu ^ 2) * (Ym * ep / (1 - nu)) ^ 2 / Ym = (1 + nu) / (1 - nu) * Ym * ep ^ 2 := by
  field_simp
  ring

/-- The deposited thickness rr·LL/speakx equals a closed expression in the material parameters and the Ge fraction, in which xc appears only as the factor 1/xc⁸. -/
theorem roughening_thickness_in_terms_of_composition (Ym gam Mob rr LL ff xc nu hx speakx : ℝ) (hYm : 0 < Ym) (hgam : 0 < gam)
    (hMob : 0 < Mob) (hrr : 0 < rr) (hLL : 0 < LL) (hff : 0 < ff) (hxc : 0 < xc)
    (hnu : 0 < nu) (hne : 1 - nu ≠ 0) (hne1 : speakx ≠ 0)
    (ehx : hx = 16 * gam ^ 3 * rr / (27 * Mob) * ((1 - nu) / ((1 + nu) * Ym * ff ^ 2)) ^ 4 * LL / xc ^ 8)
    (espeakx : speakx = Mob * (2 * ((1 + nu) / (1 - nu) * Ym * (ff * xc) ^ 2) * (3 * ((1 + nu) / (1 - nu) * Ym * (ff * xc) ^ 2) / (2 * gam)) ^ 3 - gam * (3 * ((1 + nu) / (1 - nu) * Ym * (ff * xc) ^ 2) / (2 * gam)) ^ 4)) :
    rr * LL / speakx = hx := by
  subst espeakx ehx
  field_simp
  ring

/-- The temperature-dependent factor of the roughening thickness at fixed deposition rate and adatom density is Tt·exp(Eb/Tt). The derivative of its logarithm with respect to Tt is −(Eb − Tt)/Tt². -/
theorem deriv_log_roughening_thickness_temperature_factor (Tt Eb : ℝ) (hTt : 0 < Tt) (hEb : 0 < Eb) :
    deriv (fun Tt ↦ log (Tt * exp (Eb / Tt))) Tt = (-(Eb - Tt)) / Tt ^ 2 := by
  have hder : HasDerivAt (fun Tt ↦ log (Tt * exp (Eb / Tt))) _ Tt :=
    ((hasDerivAt_id' _).fun_mul ((hasDerivAt_const _ Eb).fun_div (hasDerivAt_id' _) (by positivity)).exp).log (by positivity)
  rw [hder.deriv]
  field_simp
  ring

end StrainDrivenRougheningOfASige
